import Mathlib

/-!
# Trap occupancy under electron and hole capture in a transistor

In a transistor with a two-dimensional electron gas, traps near the channel fill with electrons during off-state stress, and injected holes can empty them. Each trap has one level and holds at most one electron. The occupancy is the fraction of traps that are filled.

An empty trap captures an electron at rate a, and a filled trap captures a hole at rate b, both per unit time and constant. The occupancy is f0 at time zero and ft at time t, with thermal emission left out.

Where thermal emission is included, p is the rate at which an empty trap takes an electron from the valence band (hole emission), and q is the rate at which a filled trap emits its electron to the conduction band. The chosen occupancy is m, and bstar is the hole capture rate (a + p)(1 − m)/m − q, which takes the place of b.
-/

open Real

namespace TrapOccupancyUnderElectronAndHole

/-- The occupancy that relaxes exponentially from f0 towards a/(a + b) at rate a + b satisfies the capture balance: its time derivative is a(1 − ft) − b·ft. -/
theorem trap_occupancy_satisfies_capture_rate_equation (a b t f0 ft : ℝ) (ha : 0 < a) (hb : 0 < b) (ht : 0 < t) (hf0 : 0 < f0)
    (eft : ft = a / (a + b) + (f0 - a / (a + b)) * exp ((-(a + b)) * t)) :
    deriv (fun t ↦ a / (a + b) + (f0 - a / (a + b)) * exp ((-(a + b)) * t)) t = a * (1 - ft) - b * ft := by
  subst eft
  have hder : HasDerivAt (fun t ↦ a / (a + b) + (f0 - a / (a + b)) * exp ((-(a + b)) * t)) _ t :=
    (((hasDerivAt_id' _).const_mul (-(a + b))).exp.const_mul (f0 - a / (a + b))).const_add (a / (a + b))
  rw [hder.deriv]
  field_simp
  ring

/-- With thermal emission included, the steady trap occupancy (a + p)/(a + p + bstar + q) equals m when the hole capture rate is bstar = (a + p)(1 − m)/m − q. -/
theorem steady_occupancy_eq_chosen_value_with_emission (a m p q bstar : ℝ) (ha : 0 < a) (hm : 0 < m) (hp : 0 < p) (hq : 0 < q)
    (hne : a + p + bstar + q ≠ 0) (ebstar : bstar = (a + p) * (1 - m) / m - q) :
    (a + p) / (a + p + bstar + q) = m := by
  subst ebstar
  grind

end TrapOccupancyUnderElectronAndHole
